import Mathlib

/-!
# Population ratio of a bistable iron–aluminium pair in silicon

An iron–aluminium pair in silicon has configurations A and B, each neutral or singly positive, in thermal equilibrium at Fermi level E_F. The population ratio R = N_A/N_B tends to a neutral plateau at high E_F and a positive plateau at low E_F.

EA0 and EB0 are the neutral pair energies; EAp and EBp are the positive ones, including the removed electron at the valence-band top. A donor level is the neutral minus the positive energy.

lam is the level of A minus that of B, divided by kT; u is E_F minus the mean level, divided by kT. The variable z is exp(−u) near the neutral plateau, exp(u) near the positive plateau, and exp(−lam/2) between widely separated levels. b is 1/(kT), a1 and a2 are the levels of A and B minus E_F, and d0 is EA0 − EB0.
-/

open Real

namespace PopulationRatioOfABistableIron

/-- The donor level of A minus that of B equals the neutral energy offset between A and B minus the positive one. -/
theorem level_difference_eq_offset_difference (EA0 EB0 EAp EBp : ℝ) (hEA0 : 0 < EA0) (hEB0 : 0 < EB0) (hEAp : 0 < EAp) (hEBp : 0 < EBp) :
    EA0 - EAp - (EB0 - EBp) = EA0 - EB0 - (EAp - EBp) := by
  ring

/-- Near the neutral plateau, the deviation of ln R from its plateau value has the first-order coefficient 2 sinh(lam/2) in exp(−u). -/
theorem neutral_plateau_first_order_coefficient (lam : ℝ) (hlam : 0 < lam) :
    deriv (fun z ↦ log (1 + z * exp (lam / 2)) - log (1 + z * exp ((-lam) / 2))) 0 = 2 * sinh (lam / 2) := by
  have hder : HasDerivAt (fun z ↦ log (1 + z * exp (lam / 2)) - log (1 + z * exp ((-lam) / 2))) _ 0 :=
    ((((hasDerivAt_id' _).mul_const (exp (lam / 2))).const_add 1).log (by positivity)).fun_sub ((((hasDerivAt_id' _).mul_const (exp ((-lam) / 2))).const_add 1).log (by positivity))
  rw [hder.deriv]
  simp only [Real.sinh_eq, Real.cosh_eq, Real.tanh_eq_sinh_div_cosh]
  field_simp
  ring

/-- Near the positive plateau, the deviation of ln R from its plateau value has the first-order coefficient −2 sinh(lam/2) in exp(u). -/
theorem positive_plateau_first_order_coefficient (lam : ℝ) (hlam : 0 < lam) :
    deriv (fun z ↦ log (1 + z * exp ((-lam) / 2)) - log (1 + z * exp (lam / 2))) 0 = (-2) * sinh (lam / 2) := by
  have hder : HasDerivAt (fun z ↦ log (1 + z * exp ((-lam) / 2)) - log (1 + z * exp (lam / 2))) _ 0 :=
    ((((hasDerivAt_id' _).mul_const (exp ((-lam) / 2))).const_add 1).log (by positivity)).fun_sub ((((hasDerivAt_id' _).mul_const (exp (lam / 2))).const_add 1).log (by positivity))
  rw [hder.deriv]
  simp only [Real.sinh_eq, Real.cosh_eq, Real.tanh_eq_sinh_div_cosh]
  field_simp
  ring

/-- Between widely separated levels, the deviation of ln R from its line of slope −1 in u has the first-order coefficient 2 sinh(u) in exp(−lam/2). -/
theorem separated_levels_first_order_coefficient (u : ℝ) :
    deriv (fun z ↦ log (1 + z * exp u) - log (1 + z * exp (-u))) 0 = 2 * sinh u := by
  have hder : HasDerivAt (fun z ↦ log (1 + z * exp u) - log (1 + z * exp (-u))) _ 0 :=
    ((((hasDerivAt_id' _).mul_const (exp u)).const_add 1).log (by positivity)).fun_sub ((((hasDerivAt_id' _).mul_const (exp (-u))).const_add 1).log (by positivity))
  rw [hder.deriv]
  simp only [Real.sinh_eq, Real.cosh_eq, Real.tanh_eq_sinh_div_cosh]
  field_simp
  ring

/-- The derivative of ln R with respect to 1/(kT), taken at 1/(kT) = 0 with fixed energies, is half the level difference between A and B minus their neutral energy offset. -/
theorem log_ratio_slope_at_zero_inverse_temperature (a1 a2 d0 : ℝ) (ha1 : 0 < a1) (ha2 : 0 < a2) (hd0 : 0 < d0) :
    deriv (fun b ↦ log (1 + exp (b * a1)) - log (1 + exp (b * a2)) - b * d0) 0 = (a1 - a2) / 2 - d0 := by
  have hder : HasDerivAt (fun b ↦ log (1 + exp (b * a1)) - log (1 + exp (b * a2)) - b * d0) _ 0 :=
    (((((hasDerivAt_id' _).mul_const a1).exp.const_add 1).log (by positivity)).fun_sub ((((hasDerivAt_id' _).mul_const a2).exp.const_add 1).log (by positivity))).fun_sub ((hasDerivAt_id' _).mul_const d0)
  rw [hder.deriv]
  simp
  ring

end PopulationRatioOfABistableIron
